import Mathlib

/-!
# Sensitivity of a buried film's thickness from photoelectron intensity ratios

A flat, uniform film, such as SiO₂ on Si, lies on a substrate under a cap. Film and substrate each emit a photoelectron line; the cap emits neither. Electrons travel straight and are attenuated exponentially, and the photon intensity is constant over the contributing depth. Both lines share one attenuation length in the film and one in the cap. The cap then cancels, and the film thickness is d = L·co·log(1 + r/w), the expression the theorems start from.

Here L is the attenuation length in the film, co is cos θ for the emission angle θ from the surface normal, r is the measured film-to-substrate intensity ratio, and w is the ratio of the signals from the two bulk materials. All four are positive, and log is the natural logarithm. The derivatives below enter the first-order uncertainty of d.
-/

open Real

namespace SensitivityOfABuriedFilmS

/-- The attenuation length L times the partial derivative of the thickness d = L·co·log(1 + r/w) with respect to L equals d itself. -/
theorem thickness_sensitivity_to_attenuation_length (L co r w : ℝ) (hL : 0 < L) (hco : 0 < co) (hr : 0 < r) (hw : 0 < w) :
    L * deriv (fun L ↦ L * co * log (1 + r / w)) L = L * co * log (1 + r / w) := by
  have hder : HasDerivAt (fun L ↦ L * co * log (1 + r / w)) _ L :=
    ((hasDerivAt_id' _).mul_const co).mul_const (log (1 + r / w))
  rw [hder.deriv]
  ring

/-- The measured intensity ratio r times the partial derivative of the thickness with respect to r equals L·co·r/(w + r). -/
theorem thickness_sensitivity_to_intensity_ratio (L co r w : ℝ) (hL : 0 < L) (hco : 0 < co) (hr : 0 < r) (hw : 0 < w) :
    r * deriv (fun r ↦ L * co * log (1 + r / w)) r = L * co * r / (w + r) := by
  have hder : HasDerivAt (fun r ↦ L * co * log (1 + r / w)) _ r :=
    ((((hasDerivAt_id' _).div_const w).const_add 1).log (by positivity)).const_mul (L * co)
  rw [hder.deriv]
  field_simp

/-- The partial derivative of the thickness with respect to the bulk ratio w, multiplied by −w, equals L·co·r/(w + r). -/
theorem thickness_sensitivity_to_bulk_ratio (L co r w : ℝ) (hL : 0 < L) (hco : 0 < co) (hr : 0 < r) (hw : 0 < w) :
    (-w) * deriv (fun w ↦ L * co * log (1 + r / w)) w = L * co * r / (w + r) := by
  have hder : HasDerivAt (fun w ↦ L * co * log (1 + r / w)) _ w :=
    ((((hasDerivAt_const _ r).fun_div (hasDerivAt_id' _) (by positivity)).const_add 1).log (by positivity)).const_mul (L * co)
  rw [hder.deriv]
  field_simp
  ring

end SensitivityOfABuriedFilmS
